import Mathlib

/-!
# Bounding the states omitted from the radiative rate of a vibronic level

A diatomic molecule emits by spontaneous electric-dipole radiation from a vibrational level (energy E, wavefunction χ, transition dipole μ), in the Born–Oppenheimer approximation without rotation. Each bound or free level f of the lower electronic state has gap y = E − E_f and weight w = |⟨f|μχ⟩|². The moments Sₙ = Σ yⁿw run over all f. The radiative rate is proportional to S₃ + N, where N = Σ |y|³w over levels with y < 0. For an energy b > 0, comparing |y|³ with p(y) = (b/4)y²(1 − y/b)² gives N ≤ (S₄ − 2bS₃ + b²S₂)/(4b).

In the theorems, bb is b; yy is |y| = E_f − E for a level above the emitting one; sa, sb and sc are S₂, S₃ and S₄, taken to be positive.
-/

open Real

namespace BoundingTheStatesOmittedFromThe

/-- For a level lying an energy yy > 0 above the emitting level and any bb > 0, the polynomial p(−yy) minus the cubed gap yy³ equals yy²(yy − bb)²/(4bb). -/
theorem bounding_polynomial_minus_cubed_gap_eq_square (bb yy : ℝ) (hbb : 0 < bb) (hyy : 0 < yy) :
    bb / 4 * yy ^ 2 * (1 + yy / bb) ^ 2 - yy ^ 3 = yy ^ 2 * (yy - bb) ^ 2 / (4 * bb) := by
  field_simp
  ring

/-- For positive moments S₂, S₃ and S₄, the bound (S₄ − 2bS₃ + b²S₂)/(4b) has zero derivative with respect to b at b = √(S₄/S₂). -/
theorem omitted_states_bound_stationary_at_sqrt_moment_ratio (sa sb sc : ℝ) (hsa : 0 < sa) (hsb : 0 < sb) (hsc : 0 < sc) :
    deriv (fun bb ↦ (sc - 2 * bb * sb + bb ^ 2 * sa) / (4 * bb)) (√(sc / sa)) + 1 = 1 := by
  have hder : HasDerivAt (fun bb ↦ (sc - 2 * bb * sb + bb ^ 2 * sa) / (4 * bb)) _ (√(sc / sa)) :=
    (((((hasDerivAt_id' _).const_mul 2).mul_const sb).const_sub sc).fun_add (((hasDerivAt_id' _).fun_pow 2).mul_const sa)).fun_div ((hasDerivAt_id' _).const_mul 4) (by positivity)
  rw [hder.deriv]
  grind

end BoundingTheStatesOmittedFromThe
